import Mathlib

/-!
# Quench of the Kitaev chain: the polynomial that determines the critical modes

A Kitaev chain of spinless fermions, with constant hopping amplitude Js > 0 and pairing amplitude Ds > 0, starts in its ground state. Its chemical potential jumps from ma to a different value mb, neither equal to ±2·Js. For wave number k, put x = cos k. At chemical potential μ, the quasiparticle energy E satisfies E² = (μ + 2·Js·x)² + 4·Ds²·(1 − x²), and the unit Nambu vector is (2·Ds·sin k, 0, −μ − 2·Js·x)/E. The scalar product of the initial and final unit Nambu vectors is N(x) divided by the product of the initial and final energies, where N(x) = (ma + 2·Js·x)(mb + 2·Js·x) + 4·Ds²·(1 − x²), written Nx in the first theorem. Roots of N in (−1, 1) are the critical modes, whose Loschmidt zeros lie at real times. The theorems are algebraic identities for N.
-/

open Real

namespace QuenchOfTheKitaevChainThe

/-- The square of N(x) plus 4·Ds²·(1 − x²)·(ma − mb)² equals the product of the squared initial and final quasiparticle energies. -/
theorem numerator_sq_add_cross_term_eq_product_of_squared_energies (x ma mb Js Ds Nx : ℝ) (hJs : 0 < Js) (hDs : 0 < Ds)
    (eNx : Nx = (ma + 2 * Js * x) * (mb + 2 * Js * x) + 4 * Ds ^ 2 * (1 - x ^ 2)) :
    Nx ^ 2 + 4 * Ds ^ 2 * (1 - x ^ 2) * (ma - mb) ^ 2 = ((ma + 2 * Js * x) ^ 2 + 4 * Ds ^ 2 * (1 - x ^ 2)) * ((mb + 2 * Js * x) ^ 2 + 4 * Ds ^ 2 * (1 - x ^ 2)) := by
  subst eNx
  ring

/-- At x = 1, that is k = 0, the polynomial N has the value (ma + 2·Js)(mb + 2·Js). -/
theorem numerator_at_wave_number_zero (ma mb Js Ds : ℝ) (hJs : 0 < Js) (hDs : 0 < Ds) :
    (ma + 2 * Js * 1) * (mb + 2 * Js * 1) + 4 * Ds ^ 2 * (1 - 1 ^ 2) = (ma + 2 * Js) * (mb + 2 * Js) := by
  ring

/-- At x = −1, that is k = π, the polynomial N has the value (ma − 2·Js)(mb − 2·Js). -/
theorem numerator_at_wave_number_pi (ma mb Js Ds : ℝ) (hJs : 0 < Js) (hDs : 0 < Ds) :
    (ma + 2 * Js * (-1)) * (mb + 2 * Js * (-1)) + 4 * Ds ^ 2 * (1 - (-1) ^ 2) = (ma - 2 * Js) * (mb - 2 * Js) := by
  ring

/-- At x₀ = −(ma + mb)/(4·Js), the polynomial N has the value −(ma − mb)²/4 + 4·Ds²·(1 − x₀²). -/
theorem numerator_at_point_set_by_mean_chemical_potential (ma mb Js Ds : ℝ) (hJs : 0 < Js) (hDs : 0 < Ds) :
    (ma + 2 * Js * ((-(ma + mb)) / (4 * Js))) * (mb + 2 * Js * ((-(ma + mb)) / (4 * Js))) + 4 * Ds ^ 2 * (1 - ((-(ma + mb)) / (4 * Js)) ^ 2) = (-(ma - mb) ^ 2) / 4 + 4 * Ds ^ 2 * (1 - ((ma + mb) / (4 * Js)) ^ 2) := by
  field_simp
  ring

/-- When the pairing amplitude equals the hopping amplitude and the quench takes the chemical potential from ma to −ma, N(x) equals 4·Js² − ma² for every x. -/
theorem numerator_constant_for_reversed_potential_and_pairing_eq_hopping (x ma Js : ℝ) (hJs : 0 < Js) :
    (ma + 2 * Js * x) * ((-ma) + 2 * Js * x) + 4 * Js ^ 2 * (1 - x ^ 2) = 4 * Js ^ 2 - ma ^ 2 := by
  ring

/-- When the pairing amplitude equals the hopping amplitude, the quadratic terms cancel and N(x) = ma·mb + 4·Js² + 2·Js·(ma + mb)·x. -/
theorem numerator_linear_for_pairing_eq_hopping (x ma mb Js : ℝ) (hJs : 0 < Js) :
    (ma + 2 * Js * x) * (mb + 2 * Js * x) + 4 * Js ^ 2 * (1 - x ^ 2) = ma * mb + 4 * Js ^ 2 + 2 * Js * (ma + mb) * x := by
  ring

end QuenchOfTheKitaevChainThe
